import Mathlib

/-!
# Fractional charge transfer in a stretched LiF model with quadratic fragment energies

A donor (Li) passes a fraction x of an electron to a distant acceptor (F); they interact as point charges. Ii is the donor's ionisation energy, Aa the acceptor's electron affinity, and Ca, Cb the curvatures of their assumed energies EA = x·Ii−Ca·x(1−x)/2 and EB = −x·Aa−Cb·x(1−x)/2. By Janak's theorem, energy derivatives with respect to occupation are orbital levels.

With distance rs, ks = e²/(4πε₀), us = ks/rs and Cs = Ca+Cb, the pair energy is EA+EB−us·x² = −ds·x+Ds·x²/2, with stiffness Ds = Cs−2·us and drive ds = Cs/2−(Ii−Aa). In charge_offset_from_one_half alone, ds instead means Ii−Aa. For 0 < ds < Ds the minimum is interior, with charge ds/Ds and energy −ds²/(2·Ds); the charge at infinite distance is ds/Cs. After a change, drive and stiffness are dn and Dn. Including a fraction bs of exchange between the fragments adds −bs·us·x(1−x) to the energy.
-/

open Real

namespace FractionalChargeTransferInAStretched

/-- Minus the derivative of the donor's energy with respect to x at x = 0, which is its highest occupied level, equals −Ii + Ca/2. -/
theorem donor_highest_occupied_level (Ii Ca : ℝ) (hIi : 0 < Ii) (hCa : 0 < Ca) :
    -deriv (fun x ↦ x * Ii - Ca * x * (1 - x) / 2) 0 = (-Ii) + Ca / 2 := by
  have hder : HasDerivAt (fun x ↦ x * Ii - Ca * x * (1 - x) / 2) _ 0 :=
    ((hasDerivAt_id' _).mul_const Ii).fun_sub ((((hasDerivAt_id' _).const_mul Ca).fun_mul ((hasDerivAt_id' _).const_sub 1)).div_const 2)
  rw [hder.deriv]
  ring

/-- The derivative of the acceptor's energy with respect to x at x = 0, which is its lowest unoccupied level, equals −Aa − Cb/2. -/
theorem acceptor_lowest_unoccupied_level (Aa Cb : ℝ) (hAa : 0 < Aa) (hCb : 0 < Cb) :
    deriv (fun x ↦ (-x) * Aa - Cb * x * (1 - x) / 2) 0 = (-Aa) - Cb / 2 := by
  have hder : HasDerivAt (fun x ↦ (-x) * Aa - Cb * x * (1 - x) / 2) _ 0 :=
    ((hasDerivAt_id' _).fun_neg.mul_const Aa).fun_sub ((((hasDerivAt_id' _).const_mul Cb).fun_mul ((hasDerivAt_id' _).const_sub 1)).div_const 2)
  rw [hder.deriv]
  ring

/-- The two fragment energies plus the attraction −us·x² equal the straight line x(Ii − Aa − us) between the neutral and ionic pairs, minus half the stiffness Ca + Cb − 2·us times x(1 − x). -/
theorem pair_energy_eq_linear_minus_curvature_term (x Ii Aa Ca Cb us EA EB : ℝ) (hx : 0 < x) (hIi : 0 < Ii) (hAa : 0 < Aa) (hCa : 0 < Ca)
    (hCb : 0 < Cb) (hus : 0 < us) (eEA : EA = x * Ii - Ca * x * (1 - x) / 2)
    (eEB : EB = (-x) * Aa - Cb * x * (1 - x) / 2) :
    EA + EB - us * x ^ 2 = x * (Ii - Aa - us) - (Ca + Cb - 2 * us) * x * (1 - x) / 2 := by
  subst eEB eEA
  ring

/-- Here ds stands for Ii − Aa. For nonzero stiffness, the charge given by drive over stiffness equals 1/2 plus (us − ds) divided by the stiffness. -/
theorem charge_offset_from_one_half (Cs us ds : ℝ) (hCs : 0 < Cs) (hus : 0 < us) (hds : 0 < ds) (hne : Cs - 2 * us ≠ 0) :
    (Cs / 2 - ds) / (Cs - 2 * us) = 1 / 2 + (us - ds) / (Cs - 2 * us) := by
  field_simp
  ring

/-- When drive and stiffness change, the charge q = ds/Ds changes by P/Dn, where the push P = (dn − ds) − q(Dn − Ds) is the downhill slope of the new energy at the old charge. -/
theorem charge_change_eq_push_over_new_stiffness (ds Ds dn Dn : ℝ) (hds : 0 < ds) (hDs : 0 < Ds) (hdn : 0 < dn) (hDn : 0 < Dn) :
    dn / Dn - ds / Ds = (dn - ds - ds / Ds * (Dn - Ds)) / Dn := by
  field_simp
  ring

/-- The change in the minimum of the energy parabola equals the energy change at the frozen charge q = ds/Ds minus the relaxation energy P²/(2·Dn), where P = dn − Dn·q. -/
theorem energy_change_eq_frozen_charge_change_minus_relaxation (ds Ds dn Dn : ℝ) (hds : 0 < ds) (hDs : 0 < Ds) (hdn : 0 < dn) (hDn : 0 < Dn) :
    (-dn ^ 2) / (2 * Dn) + ds ^ 2 / (2 * Ds) = (-(dn - ds)) * ds / Ds + (Dn - Ds) * (ds / Ds) ^ 2 / 2 - (dn - Dn * ds / Ds) ^ 2 / (2 * Dn) := by
  field_simp
  ring

/-- The expression for the energy at an interior minimum equals its infinite-distance value −ds²/(2·Cs) minus the product of the charge at infinite distance ds/Cs, the charge ds/(Cs − 2·us) and us. -/
theorem minimum_energy_eq_limit_minus_coulomb_term (Cs us ds : ℝ) (hCs : 0 < Cs) (hus : 0 < us) (hds : 0 < ds) (hne : 2 * (Cs - 2 * us) ≠ 0)
    (hne1 : Cs - 2 * us ≠ 0) :
    (-ds ^ 2) / (2 * (Cs - 2 * us)) = (-ds ^ 2) / (2 * Cs) - ds / Cs * (ds / (Cs - 2 * us)) * us := by
  field_simp
  ring

/-- At us = 0, that is, at infinite distance, the derivative of the interior-minimum energy with respect to us is −(ds/Cs)², minus the square of the charge at infinite distance. -/
theorem coulomb_tail_coefficient (Cs ds : ℝ) (hCs : 0 < Cs) (hds : 0 < ds) (hne : 2 * (Cs - 2 * 0) ≠ 0) :
    deriv (fun us ↦ (-ds ^ 2) / (2 * (Cs - 2 * us))) 0 = -(ds / Cs) ^ 2 := by
  have hder : HasDerivAt (fun us ↦ (-ds ^ 2) / (2 * (Cs - 2 * us))) _ 0 :=
    (hasDerivAt_const _ (-ds ^ 2)).fun_div ((((hasDerivAt_id' _).const_mul 2).const_sub Cs).const_mul 2) (by positivity)
  rw [hder.deriv]
  ring

/-- For nonzero stiffness, the derivative of the interior-minimum energy expression with respect to the distance rs is ks·q²/rs², where q = ds/(Cs − 2·ks/rs) is the charge at that distance. -/
theorem energy_distance_derivative_eq_coulomb_attraction (Cs ks rs ds : ℝ) (hCs : 0 < Cs) (hks : 0 < ks) (hrs : 0 < rs) (hds : 0 < ds)
    (hne : 2 * (Cs - 2 * ks / rs) ≠ 0) (hne1 : Cs - 2 * ks / rs ≠ 0) :
    deriv (fun rs ↦ (-ds ^ 2) / (2 * (Cs - 2 * ks / rs))) rs = ks * (ds / (Cs - 2 * ks / rs)) ^ 2 / rs ^ 2 := by
  have hder : HasDerivAt (fun rs ↦ (-ds ^ 2) / (2 * (Cs - 2 * ks / rs))) _ rs :=
    (hasDerivAt_const _ (-ds ^ 2)).fun_div ((((hasDerivAt_const _ (2 * ks)).fun_div (hasDerivAt_id' _) (by positivity)).const_sub Cs).const_mul 2) hne
  rw [hder.deriv]
  field_simp
  ring

/-- With exchange between the fragments raising the drive by bs·us and the stiffness by 2·bs·us, the derivative of the interior-minimum energy with respect to us at us = 0 is −[q∞² + bs·q∞(1 − q∞)], where q∞ = ds/Cs. -/
theorem coulomb_tail_coefficient_with_exchange (Cs ds bs : ℝ) (hCs : 0 < Cs) (hds : 0 < ds) (hbs : 0 < bs)
    (hne : 2 * (Cs - 2 * 0 + 2 * bs * 0) ≠ 0) :
    deriv (fun us ↦ (-(ds + bs * us) ^ 2) / (2 * (Cs - 2 * us + 2 * bs * us))) 0 = -((ds / Cs) ^ 2 + bs * (ds / Cs) * (1 - ds / Cs)) := by
  have hder : HasDerivAt (fun us ↦ (-(ds + bs * us) ^ 2) / (2 * (Cs - 2 * us + 2 * bs * us))) _ 0 :=
    ((((hasDerivAt_id' _).const_mul bs).const_add ds).fun_pow 2).fun_neg.fun_div (((((hasDerivAt_id' _).const_mul 2).const_sub Cs).fun_add ((hasDerivAt_id' _).const_mul (2 * bs))).const_mul 2) (by positivity)
  rw [hder.deriv]
  grind

end FractionalChargeTransferInAStretched
